import Mathlib

/-!
# Trapped charge and its position from two gate-voltage shifts

A gate stack of insulating layers holds a sheet of trapped charge q per area. Lengths are equivalent oxide lengths: each layer's thickness is multiplied by the oxide permittivity ep and divided by the layer's own permittivity. T is the thickness of the whole stack and d the distance of the sheet from the gate, both in this measure.

The gate voltage is taken relative to the substrate surface. Its signed shift due to the charge is shs when the field on the substrate side is held fixed, and shg when the field on the gate side is held fixed. The premises are shs = −q·d/ep and shg = q·(T − d)/ep. For trapped electrons inside the stack, shs is positive and shg negative; a and b are the magnitudes of shs and shg.
-/

open Real

namespace TrappedChargeAndItsPositionFrom

/-- The trapped charge per area equals the oxide permittivity times the difference shg − shs of the two voltage shifts, divided by the equivalent thickness of the stack. -/
theorem trapped_charge_from_voltage_shifts (T d ep q shg shs : ℝ) (hT : 0 < T) (hd : 0 < d) (hep : 0 < ep)
    (eshg : shg = q * (T - d) / ep) (eshs : shs = (-q) * d / ep) :
    ep * (shg - shs) / T = q := by
  subst eshs eshg
  field_simp
  ring

/-- If the two voltage shifts differ, the equivalent distance of the charge sheet from the gate is T·shs/(shs − shg). -/
theorem charge_distance_from_voltage_shifts (T d ep q shg shs : ℝ) (hT : 0 < T) (hd : 0 < d) (hep : 0 < ep) (hne : shs - shg ≠ 0)
    (eshg : shg = q * (T - d) / ep) (eshs : shs = (-q) * d / ep) :
    T * shs / (shs - shg) = d := by
  subst eshs eshg
  grind

/-- The difference shg − shs taken with the wrong sign, shg = +b, is (a − b)/(a + b) times the difference taken with the correct sign, shg = −b, where shs = a in both. -/
theorem shift_difference_ratio_for_wrong_sign (a b : ℝ) (ha : 0 < a) (hb : 0 < b) (hne : (-b) - a ≠ 0) :
    (b - a) / ((-b) - a) = (a - b) / (a + b) := by
  field_simp
  ring

end TrappedChargeAndItsPositionFrom
